import Mathlib

/-!
# Indium on gold under a heating ramp: steps in evaluating the Arrhenius integral

Indium on gold is heated at a constant rate to its melting point. A planar AuIn₂ layer of thickness x grows between the metals as d(x²)/dt = k(T) = k₀·exp(−Q/(RT)), with constant prefactor k₀, constant molar activation energy Q and gas constant R. The minimum heating rate that leaves indium to melt is proportional to the integral of k over the ramp's temperature range.

With u = Q/(RT) and the substitution T′ = T/(1 + w/u), the integral of k(T′) from 0 to T becomes k(T)·(RT²/Q)·g(u), where g(u) = ∫₀^∞ exp(−w)/(1 + w/u)² dw. Expanding the factor 1/(1 + w/u)² gives bounds on g.

In the theorems, z = w/u is the scaled integration variable, T is the absolute temperature, and a = Q/R is the activation energy divided by the gas constant.
-/

open Real

namespace IndiumOnGoldUnderAHeating

/-- For z > 0, the factor 1/(1 + z)² in the integrand of g equals 1 − 2z plus the remainder z²(3 + 2z)/(1 + z)². -/
theorem integrand_factor_first_order_with_remainder (z : ℝ) (hz : 0 < z) :
    1 / (1 + z) ^ 2 = 1 - 2 * z + z ^ 2 * (3 + 2 * z) / (1 + z) ^ 2 := by
  field_simp
  ring

/-- For z > 0, the factor 1/(1 + z)² in the integrand of g equals 1 − 2z + 3z² minus the remainder z³(4 + 3z)/(1 + z)². -/
theorem integrand_factor_second_order_with_remainder (z : ℝ) (hz : 0 < z) :
    1 / (1 + z) ^ 2 = 1 - 2 * z + 3 * z ^ 2 - z ^ 3 * (4 + 3 * z) / (1 + z) ^ 2 := by
  field_simp
  ring

/-- For positive T and a = Q/R, the derivative of the Arrhenius factor exp(−a/T) with respect to T, divided by the factor itself, equals a/T², that is, Q/(RT²). -/
theorem arrhenius_factor_logarithmic_derivative (T a : ℝ) (hT : 0 < T) (ha : 0 < a) :
    deriv (fun T ↦ exp ((-a) / T)) T / exp ((-a) / T) = a / T ^ 2 := by
  have hder : HasDerivAt (fun T ↦ exp ((-a) / T)) _ T :=
    ((hasDerivAt_const _ (-a)).fun_div (hasDerivAt_id' _) (by positivity)).exp
  rw [hder.deriv]
  field_simp
  ring

end IndiumOnGoldUnderAHeating
